import Mathlib

/-!
# Radial and hoop strains in an axisymmetrically loaded elastic plate

A flat, homogeneous, isotropic plate with a concentric circular inner edge is loaded symmetrically about its centre. Strains are small and linear elastic. At distance r from the centre, the radial stress is σ_rr = LA − LB/r² and the hoop stress is σ_θθ = LA + LB/r², with constants LA and LB. The radial displacement is LA·r·ik/2 + LB·ig/(2r), named ur in the second theorem. Here ik = 1/K and ig = 1/G are the reciprocals of the two-dimensional bulk modulus K and shear modulus G. Hooke's law gives the normal strain in either direction as ig·σ/2 + (ik − ig)·(σ_rr + σ_θθ)/4, where σ is the normal stress in that direction and σ_rr + σ_θθ = 2·LA. The values ik, ig, r, LA and LB are taken as positive.
-/

open Real

namespace RadialAndHoopStrainsInAn

/-- The derivative of the radial displacement with respect to r equals the radial strain that Hooke's law gives for the stated stresses. -/
theorem deriv_radial_displacement_eq_hooke_radial_strain (ik ig r LA LB : ℝ) (hik : 0 < ik) (hig : 0 < ig) (hr : 0 < r) (hLA : 0 < LA)
    (hLB : 0 < LB) :
    deriv (fun r ↦ LA * r * ik / 2 + LB * ig / (2 * r)) r = ig * (LA - LB / r ^ 2) / 2 + (ik - ig) * LA / 2 := by
  have hder : HasDerivAt (fun r ↦ LA * r * ik / 2 + LB * ig / (2 * r)) _ r :=
    ((((hasDerivAt_id' _).const_mul LA).mul_const ik).div_const 2).fun_add ((hasDerivAt_const _ (LB * ig)).fun_div ((hasDerivAt_id' _).const_mul 2) (by positivity))
  rw [hder.deriv]
  ring

/-- The radial displacement divided by r equals the hoop strain that Hooke's law gives for the stated stresses. -/
theorem radial_displacement_div_radius_eq_hooke_hoop_strain (ik ig r LA LB ur : ℝ) (hik : 0 < ik) (hig : 0 < ig) (hr : 0 < r) (hLA : 0 < LA)
    (hLB : 0 < LB) (eur : ur = LA * r * ik / 2 + LB * ig / (2 * r)) :
    ur / r = ig * (LA + LB / r ^ 2) / 2 + (ik - ig) * LA / 2 := by
  subst eur
  field_simp
  ring

end RadialAndHoopStrainsInAn
